import Mathlib

/-!
# Hönl–London factors of a ¹Π–¹Π band with rotational Π–Σ mixing

In a ¹Π–¹Π band, rotation mixes the upper state's e levels with one ¹Σ⁺ level lying Δ higher. The lower state is unmixed; vibrational functions are rotation-independent.

J is the upper level's rotational quantum number. The mixing coefficient is y = √2·Bℓ√(J(J+1))/Δ, with rotational constant B and orbital matrix element ℓ = ⟨Σ|L∓|Λ=±1⟩. The mixed state is cosθ|e⟩ + sinθ|Σ⟩, where tan(2θ) = 2y. The ratio z = μ⊥a₀₁/(μ∥a₁₁) compares the Σ–Π and Π–Π transition moments μ⊥, μ∥, times their rotational amplitudes a₀₁, a₁₁.

To first order, the Hönl–London factor S⁰ = a₁₁² becomes S = S⁰(1+2κg), with κ = √2·Bℓμ⊥/(Δμ∥) and g = √(2J(J+1))·a₀₁/a₁₁. For the R, Q and P lines respectively, S⁰ is taken as (J−1)(J+1)/J, (2J+1)/(J(J+1)) and ((J+1)²−1)/(J+1), and g as J, J(J+1) and −(J+1).
-/

open Real

namespace HNlLondonFactorsOfA

/-- For an upper level with J > 0, the unmixed Hönl–London factors of the R, Q and P lines add up to 2J + 1. -/
theorem unmixed_honl_london_factors_sum_to_degeneracy (J : ℝ) (hJ : 0 < J) :
    (J - 1) * (J + 1) / J + (2 * J + 1) / (J * (J + 1)) + ((J + 1) ^ 2 - 1) / (J + 1) = 2 * J + 1 := by
  field_simp
  ring

/-- For an upper level with J > 0, the weights S⁰g of the first-order changes in the R and Q lines, J² − 1 and 2J + 1, add up to J(J + 2), the negative of the P line's weight. -/
theorem first_order_changes_of_r_and_q_balance_p (J : ℝ) (hJ : 0 < J) :
    J ^ 2 - 1 + (2 * J + 1) = J * (J + 2) := by
  ring

/-- For z > 0, the two-state relative line strength S/S⁰ = (cos θ + √2·z·sin θ)², with θ = arctan(2y)/2, has derivative 2√2·z with respect to the mixing coefficient y at y = 0. -/
theorem two_state_relative_strength_slope_at_zero_mixing (z : ℝ) (hz : 0 < z) :
    deriv (fun y ↦ (cos (arctan (2 * y) / 2) + √2 * sin (arctan (2 * y) / 2) * z) ^ 2) 0 = 2 * √2 * z := by
  have hder : HasDerivAt (fun y ↦ (cos (arctan (2 * y) / 2) + √2 * sin (arctan (2 * y) / 2) * z) ^ 2) _ 0 :=
    ((((hasDerivAt_id' _).const_mul 2).arctan.div_const 2).cos.fun_add (((((hasDerivAt_id' _).const_mul 2).arctan.div_const 2).sin.const_mul (√2)).mul_const z)).fun_pow 2
  rw [hder.deriv]
  simp
  ring

end HNlLondonFactorsOfA
